import Mathlib

/-!
# Linear-to-parabolic growth of a nanotube forest

A nanotube forest grows from catalyst at its root. Feedstock diffuses down through it (Fick's law), is taken up at first order and becomes tube. Coefficients are constant; gas storage in the pores is neglected (quasi-steady approximation).

Ds is the effective diffusivity, ks the uptake velocity, Cz the gas's carbon concentration at the top, rs the forest's molar carbon density, es its porosity. y is depth below the top, t time, Lx a forest height, Lt the height at time t. The scales are the crossover height ells = Ds/ks, initial growth rate v0s = ks·Cz/rs and time t0s = rs·Ds/(ks²·Cz). th is reduced time t/t0s; uth and x are reduced heights (height/ells). The storage parameter is δ = es·Cz/rs. The quasi-steady concentration profile falls linearly from Cz at the top to Cz/(1 + ks·Lx/Ds) at the root.
-/

open Real

namespace LinearToParabolicGrowthOfA

/-- The crossover height divided by the initial growth rate equals the time scale rs·Ds/(ks²·Cz). -/
theorem crossover_height_div_initial_rate_eq_time_scale (Ds ks Cz rs ells t0s v0s : ℝ) (hDs : 0 < Ds) (hks : 0 < ks) (hCz : 0 < Cz)
    (hrs : 0 < rs) (eells : ells = Ds / ks) (et0s : t0s = rs * Ds / (ks ^ 2 * Cz))
    (ev0s : v0s = ks * Cz / rs) :
    ells / v0s = t0s := by
  subst ev0s et0s eells
  field_simp

/-- The coefficient es·ells²/(Ds·t0s) of the time derivative in the reduced diffusion equation equals the storage parameter δ. -/
theorem diffusion_storage_coefficient_eq_storage_parameter (Ds ks Cz rs es ells t0s : ℝ) (hDs : 0 < Ds) (hks : 0 < ks) (hCz : 0 < Cz) (hrs : 0 < rs)
    (hes : 0 < es) (eells : ells = Ds / ks) (et0s : t0s = rs * Ds / (ks ^ 2 * Cz)) :
    es * ells ^ 2 / (Ds * t0s) = es * Cz / rs := by
  subst et0s eells
  field_simp

/-- The coefficient es·v0s/ks of the pore-filling term in the reduced root condition equals the storage parameter δ. -/
theorem root_filling_coefficient_eq_storage_parameter (ks Cz rs es v0s : ℝ) (hks : 0 < ks) (hCz : 0 < Cz) (hrs : 0 < rs) (hes : 0 < es)
    (ev0s : v0s = ks * Cz / rs) :
    es * v0s / ks = es * Cz / rs := by
  subst ev0s
  field_simp

/-- For the linear quasi-steady profile, the diffusive flux equals the uptake by the catalyst, ks times the concentration at the root y = Lx. -/
theorem diffusive_flux_eq_root_uptake (y Lx Ds ks Cz : ℝ) (hy : 0 < y) (hLx : 0 < Lx) (hDs : 0 < Ds) (hks : 0 < ks)
    (hCz : 0 < Cz) :
    (-Ds) * deriv (fun y ↦ Cz - (Cz - Cz / (1 + ks * Lx / Ds)) * y / Lx) y = ks * (Cz - (Cz - Cz / (1 + ks * Lx / Ds)) * Lx / Lx) := by
  have hder : HasDerivAt (fun y ↦ Cz - (Cz - Cz / (1 + ks * Lx / Ds)) * y / Lx) _ y :=
    (((hasDerivAt_id' _).const_mul (Cz - Cz / (1 + ks * Lx / Ds))).div_const Lx).const_sub Cz
  rw [hder.deriv]
  field_simp
  ring

/-- For the linear quasi-steady profile, the diffusive flux equals the supply concentration Cz divided by the sum of the uptake resistance 1/ks and the diffusion resistance Lx/Ds. -/
theorem diffusive_flux_eq_supply_div_series_resistance (y Lx Ds ks Cz : ℝ) (hy : 0 < y) (hLx : 0 < Lx) (hDs : 0 < Ds) (hks : 0 < ks)
    (hCz : 0 < Cz) :
    (-Ds) * deriv (fun y ↦ Cz - (Cz - Cz / (1 + ks * Lx / Ds)) * y / Lx) y = Cz / (1 / ks + Lx / Ds) := by
  have hder : HasDerivAt (fun y ↦ Cz - (Cz - Cz / (1 + ks * Lx / Ds)) * y / Lx) _ y :=
    (((hasDerivAt_id' _).const_mul (Cz - Cz / (1 + ks * Lx / Ds))).div_const Lx).const_sub Cz
  rw [hder.deriv]
  field_simp
  ring

/-- For t > 0, the height Lt = √(ells² + 2·Ds·Cz·t/rs) − ells satisfies the growth equation rs·dLt/dt = Cz/(1/ks + Lt/Ds). -/
theorem height_satisfies_growth_equation (t Ds ks Cz rs ells Lt : ℝ) (ht : 0 < t) (hDs : 0 < Ds) (hks : 0 < ks) (hCz : 0 < Cz)
    (hrs : 0 < rs) (hne : 1 / ks + Lt / Ds ≠ 0) (eells : ells = Ds / ks)
    (eLt : Lt = √(ells ^ 2 + 2 * Ds * Cz * t / rs) - ells) :
    rs * deriv (fun t ↦ √((Ds / ks) ^ 2 + 2 * Ds * Cz * t / rs) - Ds / ks) t = Cz / (1 / ks + Lt / Ds) := by
  subst eLt eells
  have hder : HasDerivAt (fun t ↦ √((Ds / ks) ^ 2 + 2 * Ds * Cz * t / rs) - Ds / ks) _ t :=
    (((((hasDerivAt_id' _).const_mul (2 * Ds * Cz)).div_const rs).const_add ((Ds / ks) ^ 2)).sqrt (by positivity)).sub_const (Ds / ks)
  rw [hder.deriv]
  field_simp
  ring

/-- For th > 0, the reduced height uth = √(1 + 2·th) − 1 satisfies the linear-parabolic law uth + uth²/2 = th. -/
theorem reduced_height_satisfies_linear_parabolic_law (th uth : ℝ) (hth : 0 < th) (euth : uth = √(1 + 2 * th) - 1) :
    uth + uth ^ 2 / 2 = th := by
  subst euth
  grind

/-- For th > 0, the derivative of the reduced height uth = √(1 + 2·th) − 1 with respect to reduced time equals 1/(1 + uth). -/
theorem reduced_growth_rate_eq_inv_one_add_height (th uth : ℝ) (hth : 0 < th) (hne : 1 + uth ≠ 0) (euth : uth = √(1 + 2 * th) - 1) :
    deriv (fun th ↦ √(1 + 2 * th) - 1) th = 1 / (1 + uth) := by
  subst euth
  have hder : HasDerivAt (fun th ↦ √(1 + 2 * th) - 1) _ th :=
    ((((hasDerivAt_id' _).const_mul 2).const_add 1).sqrt (by positivity)).sub_const 1
  rw [hder.deriv]
  ring

/-- For th > 0, the local growth exponent (th/uth)·d(uth)/d(th) of the reduced height uth = √(1 + 2·th) − 1 equals (2 + uth)/(2 + 2·uth). -/
theorem growth_exponent_in_terms_of_reduced_height (th uth : ℝ) (hth : 0 < th) (hne : uth ≠ 0) (hne1 : 2 + 2 * uth ≠ 0)
    (euth : uth = √(1 + 2 * th) - 1) :
    th * deriv (fun th ↦ √(1 + 2 * th) - 1) th / uth = (2 + uth) / (2 + 2 * uth) := by
  subst euth
  have hder : HasDerivAt (fun th ↦ √(1 + 2 * th) - 1) _ th :=
    ((((hasDerivAt_id' _).const_mul 2).const_add 1).sqrt (by positivity)).sub_const 1
  rw [hder.deriv]
  grind

/-- At a positive reduced height x, the expression (2 + x)/(2 + 2x) for the growth exponent equals 1/2 + 1/(2(1 + x)). -/
theorem growth_exponent_eq_half_add_correction (x : ℝ) (hx : 0 < x) :
    (2 + x) / (2 + 2 * x) = 1 / 2 + 1 / (2 * (1 + x)) := by
  field_simp
  ring

/-- The storage parameter δ times the diffusion term rs·Lx²/(2·Ds·Cz) of the quasi-steady growth time equals es·Lx²/(2·Ds). -/
theorem storage_parameter_mul_diffusion_time_eq (Lx Ds Cz rs es : ℝ) (hLx : 0 < Lx) (hDs : 0 < Ds) (hCz : 0 < Cz) (hrs : 0 < rs)
    (hes : 0 < es) :
    es * Cz / rs * rs * Lx ^ 2 / (2 * Ds * Cz) = es * Lx ^ 2 / (2 * Ds) := by
  field_simp

end LinearToParabolicGrowthOfA
